import Mathlib

/-!
# Mismatch loss of series-connected solar cells

Solar cells in series carry one common current. They obey the diode law I = J − I₀·exp(qV/(nkT)), with J the photocurrent plus I₀. They share I₀, n and T and differ slightly in J.

Cs is qV_mp/(nkT) for the cell with the mean J, where V_mp is its maximum-power voltage. Relative to the maximum power of as many equal cells with the mean J, and per relative variance of J in the string, the string's maximum power is lower by (1 + Cs)²/(2Cs), and the sum of the cells' separate maxima is higher by (1 + Cs)²/(2Cs²(Cs + 2)), both to second order in the spread. The factor (1 + Cs)²/(Cs(Cs + 2)) is d ln I_mp/d ln J, with I_mp the maximum-power current.

For a string of three cells, x1, x2 and x3 are the relative deviations of I_mp from the population mean, and m3 is their average.
-/

open Real

namespace MismatchLossOfSeriesConnectedSolar

/-- The coefficients of the string's shortfall and of the excess of the separate maxima add up to (Cs + 2)/2 times the square of d ln I_mp/d ln J. -/
theorem mismatch_loss_coefficient_in_terms_of_current_spread (Cs : ℝ) (hCs : 0 < Cs) :
    (1 + Cs) ^ 2 / (2 * Cs) + (1 + Cs) ^ 2 / (2 * Cs ^ 2 * (Cs + 2)) = (Cs + 2) / 2 * ((1 + Cs) ^ 2 / (Cs * (Cs + 2))) ^ 2 := by
  field_simp
  ring

/-- For three cells, the mean squared distance of the current deviations from their average equals the sum of the squared differences over the three pairs, divided by 9. -/
theorem three_cell_variance_eq_sum_of_pair_differences (x1 x2 x3 m3 : ℝ) (em3 : m3 = (x1 + x2 + x3) / 3) :
    ((x1 - m3) ^ 2 + (x2 - m3) ^ 2 + (x3 - m3) ^ 2) / 3 = ((x1 - x2) ^ 2 + (x1 - x3) ^ 2 + (x2 - x3) ^ 2) / 9 := by
  subst em3
  ring

end MismatchLossOfSeriesConnectedSolar
